import Mathlib

/-!
# Composition of a growing SiGe layer: rates, temperature and germane supply

A Si₁₋ₓGeₓ layer grows from silane and germane. It gains r1 germanium and r2 silicon atoms per unit area and time, each adding a fixed volume v1 or v2; xr is the atomic fraction of germanium. When the rates change, x is the germanium fraction before the change, d the change of ln(r1/r2), and sx the new fraction.

For the temperature dependence, ra and rb are the germanium and silicon rates in Arrhenius form, with constant prefactors A1, A2 and molar activation energies e1, e2. T is the absolute surface temperature, Rg the gas constant and xt the resulting germanium fraction.

Germane has partial pressure p1 in the gas stream and ps at the surface. It arrives with flux h1·(p1 − ps) and is incorporated at rate k1·ps; in steady growth the two are equal.
-/

open Real

namespace CompositionOfAGrowingSigeLayer

/-- The volume fraction of germanium minus its atomic fraction equals xr(1 − xr)(v1 − v2) divided by the mean volume per atom, xr·v1 + (1 − xr)·v2. -/
theorem volume_fraction_sub_atomic_fraction (r1 r2 v1 v2 xr : ℝ) (hr1 : 0 < r1) (hr2 : 0 < r2) (hv1 : 0 < v1) (hv2 : 0 < v2)
    (hne : xr * v1 + (1 - xr) * v2 ≠ 0) (exr : xr = r1 / (r1 + r2)) :
    v1 * r1 / (v1 * r1 + v2 * r2) - xr = xr * (1 - xr) * (v1 - v2) / (xr * v1 + (1 - xr) * v2) := by
  subst exr
  grind

/-- At a fixed silicon rate, the derivative of the germanium fraction with respect to the logarithm of the germanium rate is xr(1 − xr). -/
theorem germanium_fraction_sensitivity_to_germanium_rate (r1 r2 xr : ℝ) (hr1 : 0 < r1) (hr2 : 0 < r2) (exr : xr = r1 / (r1 + r2)) :
    r1 * deriv (fun r1 ↦ r1 / (r1 + r2)) r1 = xr * (1 - xr) := by
  subst exr
  have hder : HasDerivAt (fun r1 ↦ r1 / (r1 + r2)) _ r1 :=
    (hasDerivAt_id' _).fun_div ((hasDerivAt_id' _).add_const r2) (by positivity)
  rw [hder.deriv]
  field_simp

/-- At a fixed germanium rate, the derivative of the germanium fraction with respect to the logarithm of the silicon rate is −xr(1 − xr). -/
theorem germanium_fraction_sensitivity_to_silicon_rate (r1 r2 xr : ℝ) (hr1 : 0 < r1) (hr2 : 0 < r2) (exr : xr = r1 / (r1 + r2)) :
    r2 * deriv (fun r2 ↦ r1 / (r1 + r2)) r2 = (-xr) * (1 - xr) := by
  subst exr
  have hder : HasDerivAt (fun r2 ↦ r1 / (r1 + r2)) _ r2 :=
    (hasDerivAt_const _ r1).fun_div ((hasDerivAt_id' _).const_add r1) (by positivity)
  rw [hder.deriv]
  field_simp
  ring

/-- The derivative of the new germanium fraction with respect to d, the change of the logarithmic rate ratio, is sx(1 − sx). -/
theorem deriv_germanium_fraction_log_rate_ratio_change (x d sx : ℝ) (hx : 0 < x) (hne : 1 - x + x * exp d ≠ 0)
    (esx : sx = x * exp d / (1 - x + x * exp d)) :
    deriv (fun d ↦ x * exp d / (1 - x + x * exp d)) d = sx * (1 - sx) := by
  subst esx
  have hder : HasDerivAt (fun d ↦ x * exp d / (1 - x + x * exp d)) _ d :=
    ((hasDerivAt_id' _).exp.const_mul x).fun_div (((hasDerivAt_id' _).exp.const_mul x).const_add (1 - x)) hne
  rw [hder.deriv]
  field_simp

/-- For Arrhenius rates, the derivative of the germanium fraction with respect to temperature is xt(1 − xt)(e1 − e2)/(Rg·T²). -/
theorem deriv_germanium_fraction_temperature (T A1 A2 e1 e2 Rg ra rb xt : ℝ) (hT : 0 < T) (hA1 : 0 < A1) (hA2 : 0 < A2) (he1 : 0 < e1)
    (he2 : 0 < e2) (hRg : 0 < Rg) (era : ra = A1 * exp ((-e1) / (Rg * T)))
    (erb : rb = A2 * exp ((-e2) / (Rg * T))) (ext : xt = ra / (ra + rb)) :
    deriv (fun T ↦ A1 * exp ((-e1) / (Rg * T)) / (A1 * exp ((-e1) / (Rg * T)) + A2 * exp ((-e2) / (Rg * T)))) T = xt * (1 - xt) * (e1 - e2) / (Rg * T ^ 2) := by
  subst ext erb era
  have hder : HasDerivAt (fun T ↦ A1 * exp ((-e1) / (Rg * T)) / (A1 * exp ((-e1) / (Rg * T)) + A2 * exp ((-e2) / (Rg * T)))) _ T :=
    (((hasDerivAt_const _ (-e1)).fun_div ((hasDerivAt_id' _).const_mul Rg) (by positivity)).exp.const_mul A1).fun_div ((((hasDerivAt_const _ (-e1)).fun_div ((hasDerivAt_id' _).const_mul Rg) (by positivity)).exp.const_mul A1).fun_add (((hasDerivAt_const _ (-e2)).fun_div ((hasDerivAt_id' _).const_mul Rg) (by positivity)).exp.const_mul A2)) (by positivity)
  rw [hder.deriv]
  field_simp
  ring

/-- With the surface pressure h1·p1/(h1 + k1), germane arrives at the surface at the same rate as it is incorporated. -/
theorem surface_pressure_balances_arrival_and_incorporation (h1 k1 p1 ps : ℝ) (hh1 : 0 < h1) (hk1 : 0 < k1) (hp1 : 0 < p1)
    (eps : ps = h1 * p1 / (h1 + k1)) :
    h1 * (p1 - ps) = k1 * ps := by
  subst eps
  field_simp
  ring

/-- For the steady germanium rate h1·k1·p1/(h1 + k1), the derivative of its logarithm with respect to ln k1, at fixed h1 and p1, is 1 − k1/(h1 + k1). -/
theorem log_germanium_rate_sensitivity_to_incorporation_constant (h1 k1 p1 : ℝ) (hh1 : 0 < h1) (hk1 : 0 < k1) (hp1 : 0 < p1) :
    k1 * deriv (fun k1 ↦ log (h1 * k1 * p1 / (h1 + k1))) k1 = 1 - k1 / (h1 + k1) := by
  have hder : HasDerivAt (fun k1 ↦ log (h1 * k1 * p1 / (h1 + k1))) _ k1 :=
    ((((hasDerivAt_id' _).const_mul h1).mul_const p1).fun_div ((hasDerivAt_id' _).const_add h1) (by positivity)).log (by positivity)
  rw [hder.deriv]
  field_simp

/-- For the steady germanium rate h1·k1·p1/(h1 + k1), the derivative of its logarithm with respect to ln h1, at fixed k1 and p1, is k1/(h1 + k1). -/
theorem log_germanium_rate_sensitivity_to_transport_coefficient (h1 k1 p1 : ℝ) (hh1 : 0 < h1) (hk1 : 0 < k1) (hp1 : 0 < p1) :
    h1 * deriv (fun h1 ↦ log (h1 * k1 * p1 / (h1 + k1))) h1 = k1 / (h1 + k1) := by
  have hder : HasDerivAt (fun h1 ↦ log (h1 * k1 * p1 / (h1 + k1))) _ h1 :=
    ((((hasDerivAt_id' _).mul_const k1).mul_const p1).fun_div ((hasDerivAt_id' _).add_const k1) (by positivity)).log (by positivity)
  rw [hder.deriv]
  field_simp
  ring

end CompositionOfAGrowingSigeLayer
